import Mathlib

/-!
# Dishing of ruthenium lines during overpolish in a two-block model

Ruthenium lines in oxide are overpolished, starting from a flat surface at time zero. Metal and oxide blocks each stay flat and wear by Preston's law: removal rate = coefficient × local pressure. The pad acts as independent linear springs, and the area-averaged pressure is constant. Dishing is the depth of the metal below the oxide.

Here a and b are the Preston coefficients of metal and oxide, p the average pressure, q the pad stiffness per area, and s the overpolish time. For metal area fraction 1/3, r = q(2a + b)/3 is the inverse time constant and ds the dishing at time s; the pressures are p − 2q·ds/3 on metal and p + q·ds/3 on oxide. For metal area fraction w, rg = q((1 − w)a + wb) is the inverse time constant and dg the dishing at time s.
-/

open Real

namespace DishingOfRutheniumLinesDuringOverpolish

/-- For metal area fraction 1/3, the time derivative of the dishing ds = (a − b)p/r · (1 − exp(−rs)) equals the metal wear rate a(p − 2q·ds/3) minus the oxide wear rate b(p + q·ds/3). -/
theorem dishing_rate_eq_metal_wear_rate_sub_oxide_wear_rate (a b p q s r ds : ℝ) (ha : 0 < a) (hb : 0 < b) (hp : 0 < p) (hq : 0 < q) (hs : 0 < s)
    (er : r = q * (2 * a + b) / 3) (eds : ds = (a - b) * p / r * (1 - exp ((-r) * s))) :
    deriv (fun s ↦ (a - b) * p / (q * (2 * a + b) / 3) * (1 - exp ((-(q * (2 * a + b) / 3)) * s))) s = a * (p - 2 * q * ds / 3) - b * (p + q * ds / 3) := by
  subst eds er
  have hder : HasDerivAt (fun s ↦ (a - b) * p / (q * (2 * a + b) / 3) * (1 - exp ((-(q * (2 * a + b) / 3)) * s))) _ s :=
    (((hasDerivAt_id' _).const_mul (-(q * (2 * a + b) / 3))).exp.const_sub 1).const_mul ((a - b) * p / (q * (2 * a + b) / 3))
  rw [hder.deriv]
  field_simp
  ring

/-- For metal area fraction w and nonzero rg, the time derivative of the dishing dg = (a − b)p/rg · (1 − exp(−rg·s)) equals the wear rate of the metal under pressure p − (1 − w)q·dg minus that of the oxide under pressure p + wq·dg. -/
theorem dishing_rate_eq_wear_rate_difference_for_general_metal_fraction (a b p q s w rg dg : ℝ) (ha : 0 < a) (hb : 0 < b) (hp : 0 < p) (hq : 0 < q) (hs : 0 < s)
    (hw : 0 < w) (hne : rg ≠ 0) (hne1 : q * ((1 - w) * a + w * b) ≠ 0)
    (erg : rg = q * ((1 - w) * a + w * b))
    (edg : dg = (a - b) * p / rg * (1 - exp ((-rg) * s))) :
    deriv (fun s ↦ (a - b) * p / (q * ((1 - w) * a + w * b)) * (1 - exp ((-(q * ((1 - w) * a + w * b))) * s))) s = a * (p - (1 - w) * q * dg) - b * (p + w * q * dg) := by
  subst edg erg
  have hder : HasDerivAt (fun s ↦ (a - b) * p / (q * ((1 - w) * a + w * b)) * (1 - exp ((-(q * ((1 - w) * a + w * b))) * s))) _ s :=
    (((hasDerivAt_id' _).const_mul (-(q * ((1 - w) * a + w * b)))).exp.const_sub 1).const_mul ((a - b) * p / (q * ((1 - w) * a + w * b)))
  rw [hder.deriv]
  grind

/-- The dishing formula for a general metal area fraction, evaluated at the fraction 1/3, equals ds = (a − b)p/r · (1 − exp(−rs)) with r = q(2a + b)/3. -/
theorem general_dishing_formula_at_metal_fraction_one_third (a b p q s r ds : ℝ) (ha : 0 < a) (hb : 0 < b) (hp : 0 < p) (hq : 0 < q) (hs : 0 < s)
    (hne : q * ((1 - 1 / 3) * a + 1 / 3 * b) ≠ 0) (er : r = q * (2 * a + b) / 3)
    (eds : ds = (a - b) * p / r * (1 - exp ((-r) * s))) :
    (a - b) * p / (q * ((1 - 1 / 3) * a + 1 / 3 * b)) * (1 - exp ((-(q * ((1 - 1 / 3) * a + 1 / 3 * b))) * s)) = ds := by
  subst eds er
  ring

end DishingOfRutheniumLinesDuringOverpolish
